import Mathlib

/-!
# Dark injection and emission yield of a solar cell

The absorber of a solar cell is a uniform, field-free p-type base in low injection, with the junction edge at x = 0 and the rear surface at x = w. L is the electron diffusion length, and s = SL/D, where S is the recombination velocity of the rear surface and D the diffusion constant of the electrons. In the dark under bias, the excess electron density divided by its value at the junction edge is (cosh((w − x)/L) + s·sinh((w − x)/L)) / (cosh(w/L) + s·sinh(w/L)).

Y is the number of excess photons emitted per electron injected in the dark. r is the short-circuit current density divided by the saturation current density of a comparison diode with the same quantum efficiency but Y = 1. Dark current and photocurrent superpose, so exp(qV/kT) at open circuit is 1 + Y·r for the cell and 1 + r for the comparison diode.
-/

open Real

namespace DarkInjectionAndEmissionYieldOf

/-- The normalised excess electron density falls with depth at the junction edge at the rate (sinh(w/L) + s·cosh(w/L)) / (L·(cosh(w/L) + s·sinh(w/L))). -/
theorem neg_deriv_electron_profile_at_junction (L w s : ℝ) (hL : 0 < L) (hw : 0 < w) (hs : 0 < s) :
    -deriv (fun x ↦ (cosh ((w - x) / L) + s * sinh ((w - x) / L)) / (cosh (w / L) + s * sinh (w / L))) 0 = (sinh (w / L) + s * cosh (w / L)) / (L * (cosh (w / L) + s * sinh (w / L))) := by
  have hder : HasDerivAt (fun x ↦ (cosh ((w - x) / L) + s * sinh ((w - x) / L)) / (cosh (w / L) + s * sinh (w / L))) _ 0 :=
    ((((hasDerivAt_id' _).const_sub w).div_const L).cosh.fun_add ((((hasDerivAt_id' _).const_sub w).div_const L).sinh.const_mul s)).div_const (cosh (w / L) + s * sinh (w / L))
  rw [hder.deriv]
  field_simp
  ring

/-- The ratio of the open-circuit factor 1 + r of the comparison diode to the factor 1 + Y·r of the cell equals 1/Y times the correction 1 − (1 − Y)/(1 + Y·r). -/
theorem open_circuit_factor_ratio_eq_inv_yield_mul_correction (Y r : ℝ) (hY : 0 < Y) (hr : 0 < r) :
    (1 + r) / (1 + Y * r) = 1 / Y * (1 - (1 - Y) / (1 + Y * r)) := by
  field_simp
  ring

end DarkInjectionAndEmissionYieldOf
